import Mathlib

/-!
# Normal stresses and zero-stress strain coefficients of a uniaxial piezoelectric crystal

A uniaxial piezoelectric crystal, polar along x₃ with x₁ and x₂ equivalent, responds linearly at constant temperature to a field Ef = E₃. Its normal strains along x₁, x₂, x₃ are s1, s2, s3. The stiffnesses at fixed field are A = c₁₁, B = c₁₂, G = c₁₃, K = c₃₃, and the piezoelectric stress coefficients are u = e₃₁, v = e₃₃. Without its strain-independent term, the electric enthalpy per volume is

H = ½[A(s1² + s2²) + 2B·s1·s2 + 2G(s1 + s2)s3 + K·s3²] − [u(s1 + s2) + v·s3]Ef.

The normal stresses, positive in tension, are T₁ = ∂H/∂s1 and T₃ = ∂H/∂s3. The piezoelectric strain coefficients da = d₃₁ and dc = d₃₃ give the stress-free crystal's strains s1 = s2 = da·Ef, s3 = dc·Ef. DD is (c₁₁ + c₁₂)c₃₃ − 2c₁₃². The theorems assume A, B, G, K, u, v positive.
-/

open Real

namespace NormalStressesAndZeroStressStrain

/-- For positive field and strains, the derivative of the electric enthalpy with respect to the lateral strain s1, the stress T₁, equals c₁₁·s1 + c₁₂·s2 + c₁₃·s3 − e₃₁E₃. -/
theorem lateral_stress_from_enthalpy (A K B G u v Ef s1 s2 s3 : ℝ) (hA : 0 < A) (hK : 0 < K) (hB : 0 < B) (hG : 0 < G)
    (hu : 0 < u) (hv : 0 < v) (hEf : 0 < Ef) (hs1 : 0 < s1) (hs2 : 0 < s2) (hs3 : 0 < s3) :
    deriv (fun s1 ↦ 1 / 2 * (A * (s1 ^ 2 + s2 ^ 2) + 2 * B * s1 * s2 + 2 * G * (s1 + s2) * s3 + K * s3 ^ 2) - (u * (s1 + s2) + v * s3) * Ef) s1 = A * s1 + B * s2 + G * s3 - u * Ef := by
  have hder : HasDerivAt (fun s1 ↦ 1 / 2 * (A * (s1 ^ 2 + s2 ^ 2) + 2 * B * s1 * s2 + 2 * G * (s1 + s2) * s3 + K * s3 ^ 2) - (u * (s1 + s2) + v * s3) * Ef) _ s1 :=
    ((((((((hasDerivAt_id' _).fun_pow 2).add_const (s2 ^ 2)).const_mul A).fun_add (((hasDerivAt_id' _).const_mul (2 * B)).mul_const s2)).fun_add ((((hasDerivAt_id' _).add_const s2).const_mul (2 * G)).mul_const s3)).add_const (K * s3 ^ 2)).const_mul (1 / 2)).fun_sub (((((hasDerivAt_id' _).add_const s2).const_mul u).add_const (v * s3)).mul_const Ef)
  rw [hder.deriv]
  ring

/-- For positive field and strains, the derivative of the electric enthalpy with respect to the axial strain s3, the stress T₃, equals c₁₃(s1 + s2) + c₃₃·s3 − e₃₃E₃. -/
theorem axial_stress_from_enthalpy (A K B G u v Ef s1 s2 s3 : ℝ) (hA : 0 < A) (hK : 0 < K) (hB : 0 < B) (hG : 0 < G)
    (hu : 0 < u) (hv : 0 < v) (hEf : 0 < Ef) (hs1 : 0 < s1) (hs2 : 0 < s2) (hs3 : 0 < s3) :
    deriv (fun s3 ↦ 1 / 2 * (A * (s1 ^ 2 + s2 ^ 2) + 2 * B * s1 * s2 + 2 * G * (s1 + s2) * s3 + K * s3 ^ 2) - (u * (s1 + s2) + v * s3) * Ef) s3 = G * (s1 + s2) + K * s3 - v * Ef := by
  have hder : HasDerivAt (fun s3 ↦ 1 / 2 * (A * (s1 ^ 2 + s2 ^ 2) + 2 * B * s1 * s2 + 2 * G * (s1 + s2) * s3 + K * s3 ^ 2) - (u * (s1 + s2) + v * s3) * Ef) _ s3 :=
    (((((hasDerivAt_id' _).const_mul (2 * G * (s1 + s2))).const_add (A * (s1 ^ 2 + s2 ^ 2) + 2 * B * s1 * s2)).fun_add (((hasDerivAt_id' _).fun_pow 2).const_mul K)).const_mul (1 / 2)).fun_sub ((((hasDerivAt_id' _).const_mul v).const_add (u * (s1 + s2))).mul_const Ef)
  rw [hder.deriv]
  ring

/-- For DD ≠ 0, the coefficients d₃₁ = (c₃₃e₃₁ − c₁₃e₃₃)/DD and d₃₃ = ((c₁₁ + c₁₂)e₃₃ − 2c₁₃e₃₁)/DD satisfy (c₁₁ + c₁₂)d₃₁ + c₁₃d₃₃ = e₃₁, the condition for zero lateral stress T₁. -/
theorem strain_coefficients_satisfy_zero_lateral_stress (A K B G u v DD da dc : ℝ) (hA : 0 < A) (hK : 0 < K) (hB : 0 < B) (hG : 0 < G)
    (hu : 0 < u) (hv : 0 < v) (hne : DD ≠ 0) (eDD : DD = (A + B) * K - 2 * G ^ 2)
    (eda : da = (K * u - G * v) / DD) (edc : dc = ((A + B) * v - 2 * G * u) / DD) :
    (A + B) * da + G * dc = u := by
  subst edc eda eDD
  grind

/-- For DD ≠ 0, the coefficients d₃₁ = (c₃₃e₃₁ − c₁₃e₃₃)/DD and d₃₃ = ((c₁₁ + c₁₂)e₃₃ − 2c₁₃e₃₁)/DD satisfy 2c₁₃d₃₁ + c₃₃d₃₃ = e₃₃, the condition for zero axial stress T₃. -/
theorem strain_coefficients_satisfy_zero_axial_stress (A K B G u v DD da dc : ℝ) (hA : 0 < A) (hK : 0 < K) (hB : 0 < B) (hG : 0 < G)
    (hu : 0 < u) (hv : 0 < v) (hne : DD ≠ 0) (eDD : DD = (A + B) * K - 2 * G ^ 2)
    (eda : da = (K * u - G * v) / DD) (edc : dc = ((A + B) * v - 2 * G * u) / DD) :
    2 * G * da + K * dc = v := by
  subst edc eda eDD
  grind

end NormalStressesAndZeroStressStrain
